import Mathlib

/-!
# Sensitivity of interband and free-carrier absorption coefficients to a film's transmission, pair yield and thickness

Light crosses a uniform phosphorus-doped germanium film once, at normal incidence, without returning. The interband coefficient α_b and the free-carrier coefficient α_fc are independent of depth and intensity. Each interband absorption makes one electron–hole pair; free-carrier absorption makes none.

In the theorems, w is the film thickness, t is the fraction of entering photons that cross the film, y is the number of pairs generated per entering photon, and log is the natural logarithm. All three variables are positive, and t ≠ 1.

The model gives t = exp(−(α_b + α_fc)w) and y = C(1 − t), where C = α_b/(α_b + α_fc) is the ceiling on the pair yield. With optical depth τ = −log t, inversion gives C = y/(1 − t), α_b = Cτ/w and α_fc = (1 − C)τ/w. The theorems compute partial derivatives of these expressions, used in first-order error propagation.
-/

open Real

namespace SensitivityOfInterbandAndFreeCarrier

/-- At fixed pair yield y, the derivative of the yield ceiling C = y/(1 − t) with respect to the transmitted fraction t is y/(1 − t)², that is, C/(1 − t). -/
theorem yield_ceiling_deriv_transmission (t y : ℝ) (ht : 0 < t) (hy : 0 < y) (hne : 1 - t ≠ 0) (hne1 : (1 - t) ^ 2 ≠ 0) :
    deriv (fun t ↦ y / (1 - t)) t = y / (1 - t) ^ 2 := by
  have hder : HasDerivAt (fun t ↦ y / (1 - t)) _ t :=
    (hasDerivAt_const _ y).fun_div ((hasDerivAt_id' _).const_sub 1) hne
  rw [hder.deriv]
  ring

/-- At fixed pair yield and thickness, the derivative of the interband coefficient α_b with respect to the transmitted fraction t is (C/w)(τ/(1 − t) − 1/t). -/
theorem interband_coefficient_deriv_transmission (w t y : ℝ) (hw : 0 < w) (ht : 0 < t) (hy : 0 < y) (hne : w * (1 - t) ≠ 0)
    (hne1 : 1 - t ≠ 0) :
    deriv (fun t ↦ (-y) * log t / (w * (1 - t))) t = y / (1 - t) / w * ((-log t) / (1 - t) - 1 / t) := by
  have hder : HasDerivAt (fun t ↦ (-y) * log t / (w * (1 - t))) _ t :=
    (((hasDerivAt_id' _).log (by positivity)).const_mul (-y)).fun_div (((hasDerivAt_id' _).const_sub 1).const_mul w) hne
  rw [hder.deriv]
  field_simp
  ring

/-- At fixed pair yield and thickness, the derivative of the free-carrier coefficient α_fc with respect to the transmitted fraction t is −(Cτ/(1 − t) + (1 − C)/t)/w. -/
theorem free_carrier_coefficient_deriv_transmission (w t y : ℝ) (hw : 0 < w) (ht : 0 < t) (hy : 0 < y) (hne : 1 - t ≠ 0)
    (hne1 : (1 - t) ^ 2 ≠ 0) :
    deriv (fun t ↦ (-(1 - y / (1 - t))) * log t / w) t = (-((-y) * log t / (1 - t) ^ 2 + (1 - y / (1 - t)) / t)) / w := by
  have hder : HasDerivAt (fun t ↦ (-(1 - y / (1 - t))) * log t / w) _ t :=
    ((((hasDerivAt_const _ y).fun_div ((hasDerivAt_id' _).const_sub 1) hne).const_sub 1).fun_neg.fun_mul ((hasDerivAt_id' _).log (by positivity))).div_const w
  rw [hder.deriv]
  ring

/-- At fixed transmitted fraction and thickness, the derivative of the interband coefficient α_b with respect to the pair yield y is τ/(w(1 − t)). -/
theorem interband_coefficient_deriv_pair_yield (w t y : ℝ) (hw : 0 < w) (ht : 0 < t) (hy : 0 < y) (hne : w * (1 - t) ≠ 0) :
    deriv (fun y ↦ (-y) * log t / (w * (1 - t))) y = (-log t) / (w * (1 - t)) := by
  have hder : HasDerivAt (fun y ↦ (-y) * log t / (w * (1 - t))) _ y :=
    ((hasDerivAt_id' _).fun_neg.mul_const (log t)).div_const (w * (1 - t))
  rw [hder.deriv]
  ring

/-- At fixed transmitted fraction and thickness, the derivative of the free-carrier coefficient α_fc with respect to the pair yield y is −τ/(w(1 − t)). -/
theorem free_carrier_coefficient_deriv_pair_yield (w t y : ℝ) (hw : 0 < w) (ht : 0 < t) (hy : 0 < y) (hne : 1 - t ≠ 0)
    (hne1 : w * (1 - t) ≠ 0) :
    deriv (fun y ↦ (-(1 - y / (1 - t))) * log t / w) y = log t / (w * (1 - t)) := by
  have hder : HasDerivAt (fun y ↦ (-(1 - y / (1 - t))) * log t / w) _ y :=
    ((((hasDerivAt_id' _).div_const (1 - t)).const_sub 1).fun_neg.mul_const (log t)).div_const w
  rw [hder.deriv]
  field_simp

/-- At fixed transmitted fraction and pair yield, the derivative of the free-carrier coefficient α_fc with respect to the thickness w is −(1 − C)τ/w², that is, −α_fc/w. -/
theorem free_carrier_coefficient_deriv_thickness (w t y : ℝ) (hw : 0 < w) (ht : 0 < t) (hy : 0 < y) (hne : 1 - t ≠ 0) :
    deriv (fun w ↦ (-(1 - y / (1 - t))) * log t / w) w = (1 - y / (1 - t)) * log t / w ^ 2 := by
  have hder : HasDerivAt (fun w ↦ (-(1 - y / (1 - t))) * log t / w) _ w :=
    (hasDerivAt_const _ ((-(1 - y / (1 - t))) * log t)).fun_div (hasDerivAt_id' _) (by positivity)
  rw [hder.deriv]
  ring

end SensitivityOfInterbandAndFreeCarrier
